import Mathlib

/-!
# Energy of a toggle cell with two antiferromagnetically coupled layers

Two identical single-domain layers (saturation magnetization Ma, thickness ta, uniaxial anisotropy constant Ka) are coupled with energy Ja·cos(t1−t2) per area. Their in-plane moments lie at angles t1, t2 from the easy axis, and an in-plane field of magnitude Hm at angle ps; mua is μ₀. Define Hk = 2Ka/(mua·Ma), HJ = 2Ja/(mua·Ma·ta) and the easy-axis saturation field Hs = HJ−Hk, assumed positive.

With t1 = ph+δ, t2 = ph−δ and cc = cos δ, ec is the energy per area divided by mua·Ma·ta, quadratic in cc with leading coefficient Dp = HJ−Hk·cos(2ph). Its minimum fr lies at cstar, an admissible cosine for Hm < Hs.

For ps = 0 and u = cos²(ph), Dp becomes Du = HJ+Hk−2Hk·u and fr becomes the reduced energy g(u) = −HJ/2+Hk·u−Hm²·u/Du. HsfS = √(Hk(HJ+Hk)) is the spin-flop instability field, and ustar = (HJ+Hk)(1−Hm/HsfS)/(2Hk).
-/

open Real

namespace EnergyOfAToggleCellWith

/-- Dividing the energy per area by mua·Ma·ta gives anisotropy, coupling and field terms with the coefficients Hk/2, HJ/2 and −Hm, respectively. -/
theorem energy_in_field_units (Hm t1 t2 ps Ka Ja Ma ta mua : ℝ) (hHm : 0 < Hm) (hKa : 0 < Ka) (hJa : 0 < Ja)
    (hMa : 0 < Ma) (hta : 0 < ta) (hmua : 0 < mua) :
    (Ka * ta * ((sin t1) ^ 2 + (sin t2) ^ 2) + Ja * cos (t1 - t2) - mua * Ma * ta * Hm * (cos (t1 - ps) + cos (t2 - ps))) / (mua * Ma * ta) = 2 * Ka / (mua * Ma) / 2 * ((sin t1) ^ 2 + (sin t2) ^ 2) + 2 * Ja / (mua * Ma * ta) / 2 * cos (t1 - t2) - Hm * (cos (t1 - ps) + cos (t2 - ps)) := by
  field_simp

/-- For a positive cosine cc of the half opening angle and Dp ≠ 0, the energy ec equals fr + Dp·(cc − cstar)², where cstar = Hm·cos(ph − ps)/Dp and fr does not depend on cc. -/
theorem energy_completed_square_in_cos_half_opening_angle (Hk Hs Hm ph ps cc HJ Dp cstar ec fr : ℝ) (hHk : 0 < Hk) (hHs : 0 < Hs) (hHm : 0 < Hm)
    (hcc : 0 < cc) (hne : Dp ≠ 0) (eHJ : HJ = Hs + Hk) (eDp : Dp = HJ - Hk * cos (2 * ph))
    (ecstar : cstar = Hm * cos (ph - ps) / Dp)
    (eec : ec = Hk * (cos ph) ^ 2 - HJ / 2 + Dp * cc ^ 2 - 2 * Hm * cc * cos (ph - ps))
    (efr : fr = Hk * (cos ph) ^ 2 - HJ / 2 - Hm ^ 2 * (cos (ph - ps)) ^ 2 / Dp) :
    ec = fr + Dp * (cc - cstar) ^ 2 := by
  subst efr eec ecstar eDp eHJ
  field_simp
  ring

/-- For a field along the easy axis, with u > 0 and Du ≠ 0, the derivative of the reduced energy g with respect to u is Hk − Hm²·(HJ + Hk)/Du². -/
theorem deriv_easy_axis_reduced_energy (Hk Hs Hm u HJ Du : ℝ) (hHk : 0 < Hk) (hHs : 0 < Hs) (hHm : 0 < Hm) (hu : 0 < u)
    (hne : Hs + Hk + Hk - 2 * Hk * u ≠ 0) (hne1 : Du ^ 2 ≠ 0) (eHJ : HJ = Hs + Hk)
    (eDu : Du = HJ + Hk - 2 * Hk * u) :
    deriv (fun u ↦ (-(Hs + Hk)) / 2 + Hk * u - Hm ^ 2 * u / (Hs + Hk + Hk - 2 * Hk * u)) u = Hk - Hm ^ 2 * (HJ + Hk) / Du ^ 2 := by
  subst eDu eHJ
  have hder : HasDerivAt (fun u ↦ (-(Hs + Hk)) / 2 + Hk * u - Hm ^ 2 * u / (Hs + Hk + Hk - 2 * Hk * u)) _ u :=
    (((hasDerivAt_id' _).const_mul Hk).const_add ((-(Hs + Hk)) / 2)).fun_sub (((hasDerivAt_id' _).const_mul (Hm ^ 2)).fun_div (((hasDerivAt_id' _).const_mul (2 * Hk)).const_sub (Hs + Hk + Hk)) hne)
  rw [hder.deriv]
  ring

/-- At u = 0, the antiparallel state along the easy axis, the reduced energy g equals −HJ/2. -/
theorem antiparallel_state_energy (Hk Hs Hm HJ : ℝ) (hHk : 0 < Hk) (hHs : 0 < Hs) (hHm : 0 < Hm)
    (hne : Hs + Hk + Hk - 2 * Hk * 0 ≠ 0) (eHJ : HJ = Hs + Hk) :
    (-(Hs + Hk)) / 2 + Hk * 0 - Hm ^ 2 * 0 / (Hs + Hk + Hk - 2 * Hk * 0) = (-HJ) / 2 := by
  subst eHJ
  ring

/-- At u = 1, which is the flopped state when Hm < Hs, the reduced energy g equals −HJ/2 + Hk − Hm²/(HJ − Hk). -/
theorem flopped_state_energy (Hk Hs Hm HJ : ℝ) (hHk : 0 < Hk) (hHs : 0 < Hs) (hHm : 0 < Hm)
    (hne : Hs + Hk + Hk - 2 * Hk * 1 ≠ 0) (hne1 : HJ - Hk ≠ 0) (eHJ : HJ = Hs + Hk) :
    (-(Hs + Hk)) / 2 + Hk * 1 - Hm ^ 2 * 1 / (Hs + Hk + Hk - 2 * Hk * 1) = (-HJ) / 2 + Hk - Hm ^ 2 / (HJ - Hk) := by
  subst eHJ
  ring

/-- At u = ustar, the denominator Du in the reduced energy equals (HJ + Hk)·Hm/HsfS. -/
theorem reduced_energy_denominator_at_ustar (Hk Hs Hm HJ HsfS ustar : ℝ) (hHk : 0 < Hk) (hHs : 0 < Hs) (hHm : 0 < Hm)
    (eHJ : HJ = Hs + Hk) (eHsfS : HsfS = √(Hk * (HJ + Hk)))
    (eustar : ustar = (HJ + Hk) * (1 - Hm / HsfS) / (2 * Hk)) :
    Hs + Hk + Hk - 2 * Hk * ustar = (HJ + Hk) * Hm / HsfS := by
  subst eustar eHsfS eHJ
  field_simp
  ring

/-- The derivative of the reduced energy g with respect to u vanishes at ustar, stated in the form g′(ustar) + Hk = Hk. -/
theorem reduced_energy_stationary_at_ustar (Hk Hs Hm HJ HsfS ustar : ℝ) (hHk : 0 < Hk) (hHs : 0 < Hs) (hHm : 0 < Hm)
    (hne : Hs + Hk + Hk - 2 * Hk * ustar ≠ 0) (eHJ : HJ = Hs + Hk)
    (eHsfS : HsfS = √(Hk * (HJ + Hk)))
    (eustar : ustar = (HJ + Hk) * (1 - Hm / HsfS) / (2 * Hk)) :
    deriv (fun u ↦ (-(Hs + Hk)) / 2 + Hk * u - Hm ^ 2 * u / (Hs + Hk + Hk - 2 * Hk * u)) ustar + Hk = Hk := by
  subst eustar eHsfS eHJ
  have hder : HasDerivAt (fun u ↦ (-(Hs + Hk)) / 2 + Hk * u - Hm ^ 2 * u / (Hs + Hk + Hk - 2 * Hk * u)) _ ((Hs + Hk + Hk) * (1 - Hm / √(Hk * (Hs + Hk + Hk))) / (2 * Hk)) :=
    (((hasDerivAt_id' _).const_mul Hk).const_add ((-(Hs + Hk)) / 2)).fun_sub (((hasDerivAt_id' _).const_mul (Hm ^ 2)).fun_div (((hasDerivAt_id' _).const_mul (2 * Hk)).const_sub (Hs + Hk + Hk)) (by positivity))
  rw [hder.deriv]
  grind

end EnergyOfAToggleCellWith
